import Mathlib

/-!
# Surface energy and dissolution of a small metal particle

A faceted metal particle stands in an electrolyte containing its ions. Its shape is an octahedron with six separate corner cuts. The {111} and {100} facets lie at distances h1s and h2s from the centre and have interfacial free energies sg1 and sg2. In the Wulff shape these distances are ss·sg1 and ss·sg2; wa is the distance from centre to uncut corner, wd the cut depth, wE the total surface energy and wV the volume.

For a fixed shape, the unstrained particle has radius rr = 3·volume/area and area cc·rr². Under linear elasticity, ff is the constant isotropic surface stress, KK the bulk modulus, ee the uniform linear strain, eel the strain-dependent energy and emin = −2ff²·cc·rr/(3KK).

For dissolution without strain, gg is the mean surface energy, pp = zF(U_b − U)/V_m (charge number z, Faraday constant F, potential U, bulk equilibrium potential U_b, molar volume V_m), and om the free energy relative to full dissolution.
-/

open Real

namespace SurfaceEnergyAndDissolutionOfA

/-- The derivative of the truncated octahedron's volume with respect to the distance of the {100} facets from the centre is the total area of those facets. -/
theorem deriv_volume_wrt_100_distance_eq_100_area (h1s h2s : ℝ) (hh1s : 0 < h1s) (hh2s : 0 < h2s) :
    deriv (fun h2s ↦ 4 * (√3 * h1s) ^ 3 / 3 - 4 * (√3 * h1s - h2s) ^ 3) h2s = 12 * (√3 * h1s - h2s) ^ 2 := by
  have hder : HasDerivAt (fun h2s ↦ 4 * (√3 * h1s) ^ 3 / 3 - 4 * (√3 * h1s - h2s) ^ 3) _ h2s :=
    ((((hasDerivAt_id' _).const_sub (√3 * h1s)).fun_pow 3).const_mul 4).const_sub (4 * (√3 * h1s) ^ 3 / 3)
  rw [hder.deriv]
  ring

/-- The derivative of the truncated octahedron's volume with respect to the distance of the {111} facets from the centre is the total area of those facets. -/
theorem deriv_volume_wrt_111_distance_eq_111_area (h1s h2s : ℝ) (hh1s : 0 < h1s) (hh2s : 0 < h2s) :
    deriv (fun h1s ↦ 4 * (√3 * h1s) ^ 3 / 3 - 4 * (√3 * h1s - h2s) ^ 3) h1s = 4 * √3 * ((√3 * h1s) ^ 2 - 3 * (√3 * h1s - h2s) ^ 2) := by
  have hder : HasDerivAt (fun h1s ↦ 4 * (√3 * h1s) ^ 3 / 3 - 4 * (√3 * h1s - h2s) ^ 3) _ h1s :=
    (((((hasDerivAt_id' _).const_mul (√3)).fun_pow 3).const_mul 4).div_const 3).fun_sub (((((hasDerivAt_id' _).const_mul (√3)).sub_const h2s).fun_pow 3).const_mul 4)
  rw [hder.deriv]
  ring

/-- For the truncated octahedron with Wulff distances and nonzero volume, two thirds of the surface energy per volume equals 2/ss. -/
theorem two_thirds_surface_energy_per_volume_eq_two_div_scale (sg1 sg2 ss wa wd wE wV : ℝ) (hsg1 : 0 < sg1) (hsg2 : 0 < sg2) (hss : 0 < ss)
    (hne : 3 * wV ≠ 0) (ewa : wa = √3 * ss * sg1) (ewd : wd = wa - ss * sg2)
    (ewE : wE = sg1 * 4 * √3 * (wa ^ 2 - 3 * wd ^ 2) + sg2 * 12 * wd ^ 2)
    (ewV : wV = 4 * wa ^ 3 / 3 - 4 * wd ^ 3) :
    2 * wE / (3 * wV) = 2 / ss := by
  subst ewV ewE ewd ewa
  grind

/-- For a positive strain, the strain-dependent energy equals emin plus a positive coefficient times the square of the strain's difference from −2ff/(3KK·rr). -/
theorem elastic_energy_eq_emin_add_square (ff KK cc rr ee eel emin : ℝ) (hff : 0 < ff) (hKK : 0 < KK) (hcc : 0 < cc) (hrr : 0 < rr)
    (hee : 0 < ee)
    (eeel : eel = 2 * ff * ee * cc * rr ^ 2 + 9 * KK * ee ^ 2 * (cc * rr ^ 3 / 3) / 2)
    (eemin : emin = (-2) * ff ^ 2 * cc * rr / (3 * KK)) :
    eel = emin + 3 * KK * cc * rr ^ 3 * (ee + 2 * ff / (3 * KK * rr)) ^ 2 / 2 := by
  subst eemin eeel
  field_simp
  ring

/-- For a potential below the bulk equilibrium value, the free energy relative to full dissolution is a positive factor times the difference between 3gg/pp and the radius. -/
theorem dissolution_free_energy_factorization (cc rr gg pp om : ℝ) (hcc : 0 < cc) (hrr : 0 < rr) (hgg : 0 < gg) (hpp : 0 < pp)
    (eom : om = gg * cc * rr ^ 2 - pp * cc * rr ^ 3 / 3) :
    om = cc * pp * rr ^ 2 * (3 * gg / pp - rr) / 3 := by
  subst eom
  field_simp

end SurfaceEnergyAndDissolutionOfA
